import Mathlib

/-!
# Burial of an interfacial nitrogen peak during reoxidation of silicon

A planar SiO₂ film of uniform initial thickness X covers silicon. Its lowest part, of thickness w, is nitrided, with the nitrogen peak initially at the silicon surface. During reoxidation, O₂ crosses the film in a quasi-steady flux and forms new oxide at the silicon by a first-order reaction with rate constant k. The nitrogen stays immobile in the old oxide. After time T, new oxide of thickness dsol separates the peak from the silicon; this is the burial distance.

The O₂ diffusivity is D_N in the nitrided layer and D in the rest of the oxide. The coefficient a = 2D/k + 2w(D/D_N − 1) combines the interface reaction and the excess resistance of the nitrided layer. The parabolic coefficient is b = 2DC*/N, where C* is the dissolved O₂ concentration at the outer surface and N the number of O₂ molecules incorporated per unit volume of new oxide.
-/

open Real

namespace BurialOfAnInterfacialNitrogenPeak

/-- The burial distance dsol, given by its closed formula, increases with time at the rate b/(a + 2X + 2·dsol). -/
theorem burial_distance_deriv_time (X a b T dsol : ℝ) (hX : 0 < X) (ha : 0 < a) (hb : 0 < b) (hT : 0 < T)
    (hne : a + 2 * X + 2 * dsol ≠ 0)
    (edsol : dsol = ((-(a + 2 * X)) + √((a + 2 * X) ^ 2 + 4 * b * T)) / 2) :
    deriv (fun T ↦ ((-(a + 2 * X)) + √((a + 2 * X) ^ 2 + 4 * b * T)) / 2) T = b / (a + 2 * X + 2 * dsol) := by
  subst edsol
  have hder : HasDerivAt (fun T ↦ ((-(a + 2 * X)) + √((a + 2 * X) ^ 2 + 4 * b * T)) / 2) _ T :=
    (((((hasDerivAt_id' _).const_mul (4 * b)).const_add ((a + 2 * X) ^ 2)).sqrt (by positivity)).const_add (-(a + 2 * X))).div_const 2
  rw [hder.deriv]
  ring

/-- At fixed initial oxide thickness, parabolic coefficient and time, the derivative of the burial distance with respect to the coefficient a is −dsol/(a + 2X + 2·dsol). -/
theorem burial_distance_deriv_resistance_coefficient (X a b T dsol : ℝ) (hX : 0 < X) (ha : 0 < a) (hb : 0 < b) (hT : 0 < T)
    (hne : a + 2 * X + 2 * dsol ≠ 0)
    (edsol : dsol = ((-(a + 2 * X)) + √((a + 2 * X) ^ 2 + 4 * b * T)) / 2) :
    deriv (fun a ↦ ((-(a + 2 * X)) + √((a + 2 * X) ^ 2 + 4 * b * T)) / 2) a = (-dsol) / (a + 2 * X + 2 * dsol) := by
  subst edsol
  have hder : HasDerivAt (fun a ↦ ((-(a + 2 * X)) + √((a + 2 * X) ^ 2 + 4 * b * T)) / 2) _ a :=
    (((hasDerivAt_id' _).add_const (2 * X)).fun_neg.fun_add (((((hasDerivAt_id' _).add_const (2 * X)).fun_pow 2).add_const (4 * b * T)).sqrt (by positivity))).div_const 2
  rw [hder.deriv]
  grind

end BurialOfAnInterfacialNitrogenPeak
